import Mathlib

/-!
# Dipole and net-charge corrections to the Ewald energy of a slab: identities for three charges

A slab of point charges is periodic in x and y. A three-dimensional Ewald sum with conducting boundary conditions also repeats it along z with period L_z, giving cell volume V. Taken as given, the laterally averaged Ewald pair potential exceeds that of the single slab by (z² + L_z²/6)/(2ε₀V) at height difference z. Summed over charges, this gives the laterally averaged part of the energy difference E_3D − E_2D. For a neutral slab it is removed by adding the dipole term Mt²/(2ε₀V) to E_3D.

The theorems treat three charges q1, q2, q3 at heights z1, z2, z3. Qt = Σqᵢ is the total charge, Mt = Σqᵢzᵢ the normal dipole moment, Kt = Σqᵢzᵢ² the second moment, and s a common shift of the heights. The positive quantity hh is L_z in the pair-sum identity but ε₀V in the force theorem.
-/

open Real

namespace DipoleAndNetChargeCorrectionsTo

/-- For three charges and cell height hh = L_z, the sum of qᵢqⱼ(zᵢ − zⱼ)² over pairs i < j equals Qt·Kt − Mt², with the term Qt²·hh²/12 added on both sides. Each side is 2ε₀V times the laterally averaged part of E_3D − E_2D. -/
theorem pair_sum_in_terms_of_charge_moments (hh q1 q2 q3 z1 z2 z3 Kt Mt Qt : ℝ) (hhh : 0 < hh)
    (eKt : Kt = q1 * z1 ^ 2 + q2 * z2 ^ 2 + q3 * z3 ^ 2)
    (eMt : Mt = q1 * z1 + q2 * z2 + q3 * z3) (eQt : Qt = q1 + q2 + q3) :
    q1 * q2 * (z1 - z2) ^ 2 + q1 * q3 * (z1 - z3) ^ 2 + q2 * q3 * (z2 - z3) ^ 2 + Qt ^ 2 * hh ^ 2 / 12 = Qt * Kt - Mt ^ 2 + Qt ^ 2 * hh ^ 2 / 12 := by
  subst eQt eMt eKt
  ring

/-- With hh = ε₀V, the normal force on the first of three charges from the dipole term Mt²/(2·hh), that is, minus its derivative with respect to z1, equals −q1·Mt/hh. -/
theorem force_from_dipole_term (hh q1 q2 q3 z1 z2 z3 Mt : ℝ) (hhh : 0 < hh) (eMt : Mt = q1 * z1 + q2 * z2 + q3 * z3) :
    -deriv (fun z1 ↦ (q1 * z1 + q2 * z2 + q3 * z3) ^ 2 / (2 * hh)) z1 = (-q1) * Mt / hh := by
  subst eMt
  have hder : HasDerivAt (fun z1 ↦ (q1 * z1 + q2 * z2 + q3 * z3) ^ 2 / (2 * hh)) _ z1 :=
    (((((hasDerivAt_id' _).const_mul q1).add_const (q2 * z2)).add_const (q3 * z3)).fun_pow 2).div_const (2 * hh)
  rw [hder.deriv]
  ring

/-- For three charges with any total charge, the combination Mt² − Qt·Kt in the slab correction is unchanged when all heights are shifted by the same amount s. -/
theorem moment_combination_independent_of_origin (q1 q2 q3 z1 z2 z3 s Kt Mt Qt : ℝ) (eKt : Kt = q1 * z1 ^ 2 + q2 * z2 ^ 2 + q3 * z3 ^ 2)
    (eMt : Mt = q1 * z1 + q2 * z2 + q3 * z3) (eQt : Qt = q1 + q2 + q3) :
    (q1 * (z1 + s) + q2 * (z2 + s) + q3 * (z3 + s)) ^ 2 - (q1 + q2 + q3) * (q1 * (z1 + s) ^ 2 + q2 * (z2 + s) ^ 2 + q3 * (z3 + s) ^ 2) = Mt ^ 2 - Qt * Kt := by
  subst eQt eMt eKt
  ring

end DipoleAndNetChargeCorrectionsTo
